import Mathlib

/-!
# Rate equations for two-state dipoles in a ferroelectric

Each dipole in a ferroelectric points along + or − on one axis and jumps between these two orientations. The fractions of dipoles in the two states are n₊ = (1 + m)/2 and n₋ = (1 − m)/2, so m is the difference n₊ − n₋. The symbol x is the energy of a dipole in the − state minus its energy in the + state, divided by 2k_BT, where k_B is the Boltzmann constant and T the temperature. The jump rates w₊ (from − to +) and w₋ (from + to −) obey detailed balance, w₊/w₋ = exp(2x). Counting jumps gives dm/dt = 2(w₊n₋ − w₋n₊). Two choices of rates are considered, w± = (1 ± tanh x)/(2τ₀) and w± = exp(±x)/(2τ₀), where τ₀ is a constant time. Both sides of each identity are rates of change of m multiplied by τ₀.
-/

open Real

namespace RateEquationsForTwoStateDipoles

/-- For the rates w± = (1 ± tanh x)/(2τ₀), the jump balance 2τ₀(w₊n₋ − w₋n₊) equals tanh x − m. -/
theorem jump_balance_tanh_rates (x m : ℝ) :
    (1 + tanh x) / 2 * (1 - m) - (1 - tanh x) / 2 * (1 + m) = tanh x - m := by
  ring

/-- For the rates w± = exp(±x)/(2τ₀), the jump balance 2τ₀(w₊n₋ − w₋n₊) equals sinh x − m cosh x. -/
theorem jump_balance_exponential_rates (x m : ℝ) :
    exp x / 2 * (1 - m) - exp (-x) / 2 * (1 + m) = sinh x - m * cosh x := by
  simp only [Real.sinh_eq, Real.cosh_eq, Real.tanh_eq_sinh_div_cosh]
  field_simp
  ring

end RateEquationsForTwoStateDipoles
